import Mathlib

/-!
# Flipping ratio in polarised neutron diffraction and its counting error

Polarised neutrons are Bragg-scattered, in the first Born approximation, by a centrosymmetric crystal magnetised along z. Both final spin states are detected. The beam polarisation along z is pol with the spin flipper off and −ef·pol with it on, ef being the flipper efficiency. s is the sine of the angle between the scattering vector and z, and g = F_M/F_N is the real ratio of the magnetic to the nuclear structure factor.

For polarisation p, the intensity divided by F_N² is taken as given: 1 + 2·p·g·s² + g²·s². D is this quantity with the flipper on, and the flipping ratio Rf is the flipper-off intensity divided by the flipper-on intensity.

u and v are the flipper-off and flipper-on counts for equal flux and time, so the measured ratio is u/v. They are assumed to be independent Poisson counts, with variances u and v.
-/

open Real

namespace FlippingRatioInPolarisedNeutronDiffraction

/-- Completing the square in g writes the normalised flipper-on intensity as D = s²·(g − pol·ef)² + 1 − pol²·ef²·s². -/
theorem flipper_on_intensity_completed_square (pol ef s g D : ℝ) (hpol : 0 < pol) (hef : 0 < ef) (hs : 0 < s)
    (eD : D = 1 - 2 * pol * ef * g * s ^ 2 + g ^ 2 * s ^ 2) :
    D = s ^ 2 * (g - pol * ef) ^ 2 + 1 - pol ^ 2 * ef ^ 2 * s ^ 2 := by
  subst eD
  ring

/-- Where the normalised flipper-on intensity D is nonzero, the flipping ratio satisfies exactly Rf − 1 = 2·pol·(1 + ef)·s²·g / D. -/
theorem flipping_ratio_sub_one (pol ef s g D Rf : ℝ) (hpol : 0 < pol) (hef : 0 < ef) (hs : 0 < s) (hne : D ≠ 0)
    (eD : D = 1 - 2 * pol * ef * g * s ^ 2 + g ^ 2 * s ^ 2)
    (eRf : Rf = (1 + 2 * pol * g * s ^ 2 + g ^ 2 * s ^ 2) / D) :
    Rf - 1 = 2 * pol * (1 + ef) * s ^ 2 * g / D := by
  subst eRf eD
  grind

/-- For positive counts u and v and their ratio R = u/v, the variance given by linear error propagation, (∂R/∂u)²·u + (∂R/∂v)²·v, equals R·(1 + R)/v. -/
theorem linearly_propagated_variance_of_count_ratio (u v : ℝ) (hu : 0 < u) (hv : 0 < v) :
    (deriv (fun u ↦ u / v) u) ^ 2 * u + (deriv (fun v ↦ u / v) v) ^ 2 * v = u / v * (1 + u / v) / v := by
  have hder1 : HasDerivAt (fun u ↦ u / v) _ u :=
    (hasDerivAt_id' _).div_const v
  have hder2 : HasDerivAt (fun v ↦ u / v) _ v :=
    (hasDerivAt_const _ u).fun_div (hasDerivAt_id' _) (by positivity)
  rw [hder1.deriv, hder2.deriv]
  field_simp
  ring

end FlippingRatioInPolarisedNeutronDiffraction
